import Mathlib

/-!
# Two values of the function that shapes the steady polishing profile of an array

A wafer with alternating nitride-capped arrays and oxide fields, each of width W, is polished according to Preston's law. The pad, in full contact, is a thin plate of bending stiffness B on springs of stiffness k. With the bending length ℓ = (4B/k)^(1/4), let ξ be the distance into the array from its edge, divided by ℓ. In the theorems, ww = W/ℓ > 0 is the scaled width of the array.

For 0 ≤ ξ ≤ ww, the steady surface height relative to its mean is (D/2)·[1 − F(ξ)/(cosh ww + cos ww)], where D is the level difference between the plateaus of wide arrays and fields, and

F(ξ) = cosh ξ · cos(ww − ξ) + cos ξ · cosh(ww − ξ).

The theorems evaluate this profile function F at two points.
-/

open Real

namespace TwoValuesOfTheFunctionThat

/-- At the far edge of the array, ξ = ww, the profile function F equals cosh ww + cos ww. -/
theorem profile_function_at_far_edge (ww : ℝ) (hww : 0 < ww) :
    cosh ww * cos (ww - ww) + cos ww * cosh (ww - ww) = cosh ww + cos ww := by
  norm_num

/-- At the scaled distance ξ = π from the array edge, the profile function F equals −(cosh(ww − π) + cosh π · cos ww). -/
theorem profile_function_at_pi (ww : ℝ) (hww : 0 < ww) :
    cosh π * cos (ww - π) + cos π * cosh (ww - π) = -(cosh (ww - π) + cosh π * cos ww) := by
  norm_num

end TwoValuesOfTheFunctionThat
